import Mathlib

/-!
# Arsenic delta layer in silicon: identities for dose and diffusivity from annealed profiles

An arsenic delta layer in silicon spreads during an isothermal anneal without loss of dose. The arsenic atoms are singly ionised donors of concentration cc; ni is the intrinsic carrier density. Boltzmann statistics and local neutrality give the electron density nS and hole density pS in terms of sS = √(cc² + 4ni²). At high doping the diffusivity is approximated by 2κ·cc, where κ is the intrinsic diffusivity divided by ni, and the profile is a parabola. From its full width at half maximum w and peak concentration cp after annealing time t, one infers the sheet dose Qinv and the value Kinv of κ. For a diffusivity proportional to ccᵐ, the width grows as tᵇ, with m = 1/b − 2. We assume κ ∝ exp(−ea/th), where th is the absolute temperature and ea the activation energy divided by Boltzmann's constant.
-/

open Real

namespace ArsenicDeltaLayerInSiliconIdentities

/-- For the electron density nS = (sS + cc)/2 and the hole density pS = (sS − cc)/2, the difference nS² − pS² equals sS times the donor concentration cc. -/
theorem difference_of_squared_carrier_densities (ni cc sS nS pS : ℝ) (hni : 0 < ni) (hcc : 0 < cc) (esS : sS = √(cc ^ 2 + 4 * ni ^ 2))
    (enS : nS = (sS + cc) / 2) (epS : pS = (sS - cc) / 2) :
    nS ^ 2 - pS ^ 2 = sS * cc := by
  subst epS enS esS
  ring

/-- For a positive broadening exponent b, the derivative of the concentration exponent m = 1/b − 2 with respect to b is −1/b². -/
theorem deriv_concentration_exponent_wrt_broadening_exponent (b : ℝ) (hb : 0 < b) :
    deriv (fun b ↦ 1 / b - 2) b = (-1) / b ^ 2 := by
  have hder : HasDerivAt (fun b ↦ 1 / b - 2) _ b :=
    ((hasDerivAt_const _ 1).fun_div (hasDerivAt_id' _) (by positivity)).sub_const 2
  rw [hder.deriv]
  ring

/-- The derivative of the logarithm of the Arrhenius factor exp(−ea/th) with respect to the temperature th is ea/th². -/
theorem deriv_log_arrhenius_factor_wrt_temperature (ea th : ℝ) (hea : 0 < ea) (hth : 0 < th) :
    deriv (fun th ↦ log (exp ((-ea) / th))) th = ea / th ^ 2 := by
  have hder : HasDerivAt (fun th ↦ log (exp ((-ea) / th))) _ th :=
    ((hasDerivAt_const _ (-ea)).fun_div (hasDerivAt_id' _) (by positivity)).exp.log (by positivity)
  rw [hder.deriv]
  field_simp
  ring

/-- The product of the inferred dose Qinv = (2√2/3)·cp·w and the inferred diffusion parameter Kinv = w²/(24·cp·t) is w³/(18√2·t), in which the peak concentration cp has cancelled. -/
theorem dose_times_diffusion_parameter_independent_of_peak_concentration (t w cp Kinv Qinv : ℝ) (ht : 0 < t) (hw : 0 < w) (hcp : 0 < cp)
    (eKinv : Kinv = w ^ 2 / (24 * cp * t)) (eQinv : Qinv = 2 * √2 / 3 * cp * w) :
    Qinv * Kinv = w ^ 3 / (18 * √2 * t) := by
  subst eQinv eKinv
  field_simp
  rw [Real.sq_sqrt (by positivity)]
  ring

end ArsenicDeltaLayerInSiliconIdentities
